import Mathlib

/-!
# Vibrational heat capacity and mass-disorder scattering in a silicon–germanium alloy

In amorphous Si₁₋ₓGeₓ, modelled as a harmonic network with randomly distributed masses, vibrations carry heat. A mode of angular frequency w has the Bose–Einstein occupation 1/(exp(hq·w/(kk·tt)) − 1), where hq is the reduced Planck constant, kk the Boltzmann constant and tt the temperature. Its heat capacity is the derivative of hq·w times this occupation with respect to tt.

The fraction of Ge atoms is xg, the masses of Si and Ge atoms are m1 and m2, and mb is the mean mass. Gm is the variance of the atomic mass divided by mb.

For plane-wave-like modes, cs is the sound velocity, the same for all polarisations, and Vq is the volume per atom. Their scattering rate is taken from the golden rule as 2π·(w²/4)·Gm times the number of states per atom and unit angular frequency for one polarisation.
-/

open Real

namespace VibrationalHeatCapacityAndMassDisorder

/-- The negative derivative of a mode's Bose–Einstein occupation with respect to angular frequency equals the temperature times the mode's heat capacity, divided by hq·w². -/
theorem neg_deriv_occupation_eq_heat_capacity_term (hq w tt kk : ℝ) (hhq : 0 < hq) (hw : 0 < w) (htt : 0 < tt) (hkk : 0 < kk)
    (hne : exp (hq * w / (kk * tt)) - 1 ≠ 0) :
    -deriv (fun w ↦ 1 / (exp (hq * w / (kk * tt)) - 1)) w = tt * deriv (fun tt ↦ hq * w * (1 / (exp (hq * w / (kk * tt)) - 1))) tt / (hq * w ^ 2) := by
  have hder1 : HasDerivAt (fun w ↦ 1 / (exp (hq * w / (kk * tt)) - 1)) _ w :=
    (hasDerivAt_const _ 1).fun_div ((((hasDerivAt_id' _).const_mul hq).div_const (kk * tt)).exp.sub_const 1) hne
  have hder2 : HasDerivAt (fun tt ↦ hq * w * (1 / (exp (hq * w / (kk * tt)) - 1))) _ tt :=
    ((hasDerivAt_const _ 1).fun_div (((hasDerivAt_const _ (hq * w)).fun_div ((hasDerivAt_id' _).const_mul kk) (by positivity)).exp.sub_const 1) hne).const_mul (hq * w)
  rw [hder1.deriv, hder2.deriv]
  field_simp
  ring

/-- The mean square of the relative deviation of the atomic mass from the mean mass, weighted by the Si and Ge fractions, equals xg·(1 − xg)·(m2 − m1)²/mb². -/
theorem relative_mass_variance_of_binary_alloy (xg m1 m2 mb : ℝ) (hxg : 0 < xg) (hm1 : 0 < m1) (hm2 : 0 < m2) (hne : mb ≠ 0)
    (hne1 : mb ^ 2 ≠ 0) (emb : mb = (1 - xg) * m1 + xg * m2) :
    (1 - xg) * (m1 / mb - 1) ^ 2 + xg * (m2 / mb - 1) ^ 2 = xg * (1 - xg) * (m2 - m1) ^ 2 / mb ^ 2 := by
  subst emb
  field_simp
  ring

/-- The golden-rule expression, with the density of states obtained by differentiating the number of plane-wave states up to angular frequency w, gives the scattering rate Gm·Vq·w⁴/(4π·cs³). -/
theorem golden_rule_mass_disorder_scattering_rate (w Gm Vq cs : ℝ) (hw : 0 < w) (hGm : 0 < Gm) (hVq : 0 < Vq) (hcs : 0 < cs) :
    2 * π * (w ^ 2 / 4) * Gm * deriv (fun w ↦ Vq * (4 * π / 3) * (w / cs) ^ 3 / (2 * π) ^ 3) w = Gm * Vq * w ^ 4 / (4 * π * cs ^ 3) := by
  have hder : HasDerivAt (fun w ↦ Vq * (4 * π / 3) * (w / cs) ^ 3 / (2 * π) ^ 3) _ w :=
    ((((hasDerivAt_id' _).div_const cs).fun_pow 3).const_mul (Vq * (4 * π / 3))).div_const ((2 * π) ^ 3)
  rw [hder.deriv]
  grind

end VibrationalHeatCapacityAndMassDisorder
